import Mathlib

/-!
# Nesting of spherical electron and hole pockets: Gaussian smearing and densities of states

The nesting function sums δ(e)δ(e′) over wave vectors k, per spin and primitive cell of volume Vs. Two isolated pockets have energies, measured from the Fermi level, e = Bs(k² − ka²) and e′ = −Bs(|k + p|² − kb²). Here ka and kb are the electron and hole Fermi radii, Bs = hb²/(2·mm), hb is ħ, and mm is the mass. The vector p, of length pp, is the nesting wave vector minus the vector between the pocket centres. Smearing replaces each delta function by a Gaussian of standard deviation sg. The vector K = k + p/2 has component x along p and distance rp from that axis. Further, Ds = Bs(kb² − ka²) and tt = 2·Bs·|x|·pp. Adding the contributions of ±x to the smeared nesting function gives the factor 2·exp[−(Ds² + tt²)/(4sg²)]·cosh(Ds·tt/(2sg²)). All variables of the theorems except x are assumed positive.
-/

open Real

namespace NestingOfSphericalElectronAndHole

/-- The quantity (e² + e′²)/(2sg²), minus the exponent of the product of the two Gaussians, equals Bs²(x² + rp² + pp²/4 − (ka² + kb²)/2)²/sg² plus (Bs(kb² − ka²) − 2·Bs·x·pp)²/(4sg²). -/
theorem gaussian_product_exponent_in_midpoint_coordinates (x pp sg rp Bs ka kb : ℝ) (hpp : 0 < pp) (hsg : 0 < sg) (hrp : 0 < rp) (hBs : 0 < Bs)
    (hka : 0 < ka) (hkb : 0 < kb) :
    ((Bs * ((x - pp / 2) ^ 2 + rp ^ 2 - ka ^ 2)) ^ 2 + (Bs * ((x + pp / 2) ^ 2 + rp ^ 2 - kb ^ 2)) ^ 2) / (2 * sg ^ 2) = Bs ^ 2 * (x ^ 2 + rp ^ 2 + pp ^ 2 / 4 - (ka ^ 2 + kb ^ 2) / 2) ^ 2 / sg ^ 2 + (Bs * (kb ^ 2 - ka ^ 2) - 2 * Bs * x * pp) ^ 2 / (4 * sg ^ 2) := by
  ring

/-- The logarithm of exp[−(Ds² + tt²)/(4sg²)]·cosh(Ds·tt/(2sg²)), written as the exponent plus log cosh, has derivative −tt/(2sg²) + (Ds/(2sg²))·tanh(Ds·tt/(2sg²)) with respect to tt. -/
theorem log_derivative_of_paired_gaussian_factor (sg tt Ds : ℝ) (hsg : 0 < sg) (htt : 0 < tt) (hDs : 0 < Ds) :
    deriv (fun tt ↦ (-(Ds ^ 2 + tt ^ 2)) / (4 * sg ^ 2) + log (cosh (Ds * tt / (2 * sg ^ 2)))) tt = (-tt) / (2 * sg ^ 2) + Ds / (2 * sg ^ 2) * tanh (Ds * tt / (2 * sg ^ 2)) := by
  have hder : HasDerivAt (fun tt ↦ (-(Ds ^ 2 + tt ^ 2)) / (4 * sg ^ 2) + log (cosh (Ds * tt / (2 * sg ^ 2)))) _ tt :=
    ((((hasDerivAt_id' _).fun_pow 2).const_add (Ds ^ 2)).fun_neg.div_const (4 * sg ^ 2)).fun_add ((((hasDerivAt_id' _).const_mul Ds).div_const (2 * sg ^ 2)).cosh.log (by positivity))
  rw [hder.deriv]
  simp only [Real.sinh_eq, Real.cosh_eq, Real.tanh_eq_sinh_div_cosh]
  field_simp
  ring

/-- The product of the Fermi-level densities of states of the electron and hole pockets, taken as Vs·mm·ka/(2π²hb²) and Vs·mm·kb/(2π²hb²), equals Vs²·mm²·ka·kb/(4π⁴hb⁴). -/
theorem product_of_pocket_densities_of_states (hb mm Vs ka kb : ℝ) (hhb : 0 < hb) (hmm : 0 < mm) (hVs : 0 < Vs) (hka : 0 < ka)
    (hkb : 0 < kb) :
    Vs * mm * ka / (2 * π ^ 2 * hb ^ 2) * (Vs * mm * kb / (2 * π ^ 2 * hb ^ 2)) = Vs ^ 2 * mm ^ 2 * ka * kb / (4 * π ^ 4 * hb ^ 4) := by
  ring

end NestingOfSphericalElectronAndHole
